import Mathlib

/-!
# Hartree–Fock energy of spin-aligned electrons on a ring

On a ring of radius R, nn spin-aligned electrons repel through the Coulomb potential along the chord (atomic units, no background). Their Hartree–Fock determinant occupies plane waves with angular momenta m = a − (nn+1)/2, a = 1,…,nn, periodic for odd nn and antiperiodic for even nn. The kinetic energy is T = Σm²/(2R²). The interaction energy, Coulomb minus exchange, is U = (1/(πR))·Σ(nn−k)(nn−k+1)/(2k−1), with summation index k = 1,…,nn. It sums to U = [(nn²/2 − 1/8)·Sx − 3nn²/4]/(πR), where Sx = Σ2/(2k−1) over the same k. These expressions are taken as given, and the theorems are algebraic identities in real variables. The density parameter r_s = πR/nn is half the arc length per electron. The symbol rr means r_s in energy_per_electron_in_density_parameter, but the radius R in two_electron_total_energy.
-/

open Real

namespace HartreeFockEnergyOfSpinAligned

/-- The expression nn(nn+1)(2nn+1)/6 − nn(nn+1)²/4, which arises from summing m² over the occupied plane waves, equals nn(nn²−1)/12. -/
theorem squared_angular_momentum_sum_simplifies (nn : ℝ) (hnn : 0 < nn) :
    nn * (nn + 1) * (2 * nn + 1) / 6 - nn * (nn + 1) ^ 2 / 4 = nn * (nn ^ 2 - 1) / 12 := by
  ring

/-- With q = k − 1/2, the term (nn−k)(nn−k+1)/(2k−1) of the interaction sum equals (nn² − 1/4)/(2q) − nn + q/2. -/
theorem interaction_summand_decomposition (k nn : ℝ) (hk : 0 < k) (hnn : 0 < nn) (hne : 2 * k - 1 ≠ 0) (hne1 : 2 * (k - 1 / 2) ≠ 0) :
    (nn - k) * (nn - k + 1) / (2 * k - 1) = (nn ^ 2 - 1 / 4) / (2 * (k - 1 / 2)) - nn + (k - 1 / 2) / 2 := by
  grind

/-- With T = nn(nn²−1)/(24R²), the closed form of U and R = nn·rr/π, where rr is r_s, the energy per electron (T + U)/nn equals π²(1 − 1/nn²)/(24rr²) + [(1/2 − 1/(8nn²))·Sx − 3/4]/rr. -/
theorem energy_per_electron_in_density_parameter (rr Sx nn : ℝ) (hrr : 0 < rr) (hSx : 0 < Sx) (hnn : 0 < nn) :
    (nn * (nn ^ 2 - 1) / (24 * (nn * rr / π) ^ 2) + ((nn ^ 2 / 2 - 1 / 8) * Sx - 3 * nn ^ 2 / 4) / (π * (nn * rr / π))) / nn = π ^ 2 / (24 * rr ^ 2) * (1 - 1 / nn ^ 2) + ((1 / 2 - 1 / (8 * nn ^ 2)) * Sx - 3 / 4) / rr := by
  field_simp

/-- For two electrons in antiperiodic orbitals on a ring of radius rr, twice the energy-per-electron formula, evaluated at nn = 2, Sx = 8/3 and r_s = π·rr/2, equals 1/(4rr²) + 2/(π·rr). -/
theorem two_electron_total_energy (rr : ℝ) (hrr : 0 < rr) :
    2 * (π ^ 2 / 24 * (1 - 1 / 4) / (π * rr / 2) ^ 2 + ((1 / 2 - 1 / 32) * (8 / 3) - 3 / 4) / (π * rr / 2)) = 1 / (4 * rr ^ 2) + 2 / (π * rr) := by
  field_simp
  ring

end HartreeFockEnergyOfSpinAligned
